import Mathlib

/-!
# Local-energy mean and variance for the Gutzwiller state of the two-site Hubbard model of H₂

In the two-site Hubbard model of H₂, with hopping t > 0 and on-site repulsion U > 0, the Gutzwiller trial state has amplitude g > 0 on the two ionic configurations and 1 on the two covalent ones. Configurations are sampled with probability proportional to the squared amplitude. These expressions enter as hypotheses: q = g²/(1+g²) is the total ionic probability; Eion = U − 2t/g and Ecov = −2tg are the local energies, and Del = Eion − Ecov; EV and s2 are closed forms for the variational energy and the local-energy variance σ². With Rs = √(U²+16t²), gz = (Rs − U)/(4t) is the value of g giving the ground state. wm and wp are closed forms for the normalised trial state's squared overlaps with the ground state and the highest state.
-/

open Real

namespace LocalEnergyMeanAndVarianceFor

/-- The ionic and covalent local energies, averaged with probabilities q and 1 − q, give the variational energy EV = (Ug² − 4tg)/(1+g²). -/
theorem mean_local_energy_eq_variational_energy (t U g EV Ecov Eion q : ℝ) (ht : 0 < t) (hU : 0 < U) (hg : 0 < g)
    (eEV : EV = (U * g ^ 2 - 4 * t * g) / (1 + g ^ 2)) (eEcov : Ecov = (-2) * t * g)
    (eEion : Eion = U - 2 * t / g) (eq : q = g ^ 2 / (1 + g ^ 2)) :
    q * Eion + (1 - q) * Ecov = EV := by
  subst eq eEion eEcov eEV
  field_simp
  ring

/-- The mean square of the local energy minus the square of the variational energy equals s2 = (2tg² + Ug − 2t)²/(1+g²)². -/
theorem local_energy_variance_closed_form (t U g EV Ecov Eion q s2 : ℝ) (ht : 0 < t) (hU : 0 < U) (hg : 0 < g)
    (eEV : EV = (U * g ^ 2 - 4 * t * g) / (1 + g ^ 2)) (eEcov : Ecov = (-2) * t * g)
    (eEion : Eion = U - 2 * t / g) (eq : q = g ^ 2 / (1 + g ^ 2))
    (es2 : s2 = (2 * t * g ^ 2 + U * g - 2 * t) ^ 2 / (1 + g ^ 2) ^ 2) :
    q * Eion ^ 2 + (1 - q) * Ecov ^ 2 - EV ^ 2 = s2 := by
  subst es2 eq eEion eEcov eEV
  field_simp
  ring

/-- The variance q(1 − q)·Del² of the two-valued local energy, where Del is the ionic minus the covalent value, equals s2 = (2tg² + Ug − 2t)²/(1+g²)². -/
theorem variance_from_ionic_covalent_difference (t U g Ecov Eion Del q s2 : ℝ) (ht : 0 < t) (hU : 0 < U) (hg : 0 < g)
    (eEcov : Ecov = (-2) * t * g) (eEion : Eion = U - 2 * t / g) (eDel : Del = Eion - Ecov)
    (eq : q = g ^ 2 / (1 + g ^ 2))
    (es2 : s2 = (2 * t * g ^ 2 + U * g - 2 * t) ^ 2 / (1 + g ^ 2) ^ 2) :
    q * (1 - q) * Del ^ 2 = s2 := by
  subst es2 eq eDel eEion eEcov
  field_simp
  ring

/-- The ground-state weight wm = (1 + g·gz)²/((1+g²)(1+gz²)) and the highest-state weight wp = (g − gz)²/((1+g²)(1+gz²)) add up to 1. -/
theorem ground_and_highest_state_weights_sum_to_one (t U g Rs gz wm wp : ℝ) (ht : 0 < t) (hU : 0 < U) (hg : 0 < g)
    (hne : (1 + g ^ 2) * (1 + gz ^ 2) ≠ 0) (eRs : Rs = √(U ^ 2 + 16 * t ^ 2))
    (egz : gz = (Rs - U) / (4 * t))
    (ewm : wm = (1 + g * gz) ^ 2 / ((1 + g ^ 2) * (1 + gz ^ 2)))
    (ewp : wp = (g - gz) ^ 2 / ((1 + g ^ 2) * (1 + gz ^ 2))) :
    wm + wp = 1 := by
  subst ewp ewm egz eRs
  field_simp
  ring

end LocalEnergyMeanAndVarianceFor
